import Mathlib

/-!
# Thermal factors of energy loss and gain in scattering

A probe scatters from a sample in thermal equilibrium at temperature T and either gives the energy ħω to it (loss) or takes the same energy from it (gain), with ω > 0. By detailed balance, the scattering function for gain, at reversed momentum transfer, is exp(−x) times that for loss. Here x = ħω/(k_B T) is the transferred energy divided by the thermal energy. The difference of the two, loss minus gain, is therefore 1 − exp(−x) times the scattering function for loss. The expression 1/(exp x − 1) is the Bose occupation number, called n in the comments. The theorems are the algebraic identities that bring the thermal factors of loss and gain into the forms n + 1 and n.
-/

open Real

namespace ThermalFactorsOfEnergyLossAnd

/-- The thermal factor of energy loss, 1/(1 − exp(−x)), equals n + 1. -/
theorem loss_factor_eq_occupation_add_one (x : ℝ) (hx : 0 < x) (hne : 1 - exp (-x) ≠ 0) (hne1 : exp x - 1 ≠ 0) :
    1 / (1 - exp (-x)) = 1 / (exp x - 1) + 1 := by
  simp only [Real.exp_add, Real.exp_sub, Real.exp_neg]
  field_simp
  ring

/-- The thermal factor of energy loss, n + 1, multiplied by the Boltzmann factor exp(−x), equals the thermal factor of energy gain, n. -/
theorem boltzmann_factor_mul_loss_factor_eq_occupation (x : ℝ) (hx : 0 < x) (hne : exp x - 1 ≠ 0) :
    exp (-x) * (1 / (exp x - 1) + 1) = 1 / (exp x - 1) := by
  simp only [Real.exp_add, Real.exp_sub, Real.exp_neg]
  field_simp
  ring

end ThermalFactorsOfEnergyLossAnd
